import Mathlib

/-!
# Undercut of a germanium layer in peroxide: first correction to the steady-profile etch law

Peroxide (bath concentration C₀, constant diffusion coefficient D) etches a germanium layer between inert silicon walls to length L. It diffuses through resting liquid and reacts only at the front, with first-order rate constant k; V is the solid volume removed per mole of peroxide. Scaled quantities are length l = kL/D, position z = kx/D (x measured from the mouth), time τ = k²VC₀t/D, concentration c = C/C₀, and ep = VC₀. The premises are ep·∂c/∂τ = ∂²c/∂z², c = 1 at the mouth, and, at the front, c = y, dl/dτ = y and −∂c/∂z = y+ep·y². With the moment M = ∫₀ˡ z·c dz, they give τ = l+l²/2+ep·M. For ep = 0 the profile is steady, c = 1−z/(1+l), with front concentration u0 and moment M0. To first order, ep·fl is the relative delay against the steady-profile time l+l²/2.
-/

open Real

namespace UndercutOfAGermaniumLayerIn

/-- At the front, z = l, the steady profile 1 − z/(1 + l) takes the value u0 = 1/(1 + l). -/
theorem steady_profile_front_concentration (l u0 : ℝ) (hl : 0 < l) (eu0 : u0 = 1 / (1 + l)) :
    1 - l / (1 + l) = u0 := by
  subst eu0
  field_simp
  ring

/-- The scaled diffusive flux of the steady profile, minus its derivative with respect to z, equals the front concentration u0 = 1/(1 + l). -/
theorem steady_profile_flux_eq_front_concentration (z l u0 : ℝ) (hz : 0 < z) (hl : 0 < l) (eu0 : u0 = 1 / (1 + l)) :
    -deriv (fun z ↦ 1 - z / (1 + l)) z = u0 := by
  subst eu0
  have hder : HasDerivAt (fun z ↦ 1 - z / (1 + l)) _ z :=
    ((hasDerivAt_id' _).div_const (1 + l)).const_sub 1
  rw [hder.deriv]
  ring

/-- In the expression for ep·dM/dτ, with the front gradient −(y + ep·y²) inserted, the terms in y² cancel and leave 1 − (1 + l)·y. -/
theorem moment_balance_quadratic_terms_cancel (l ep y : ℝ) (hl : 0 < l) (hep : 0 < ep) (hy : 0 < y) :
    ep * l * y ^ 2 + l * (-(y + ep * y ^ 2)) - y + 1 = 1 - (1 + l) * y := by
  ring

/-- The expression l²/2 − l³/(3(1 + l)) for the first moment of the steady profile equals M0 = l²(3 + l)/(6(1 + l)). -/
theorem steady_profile_moment_closed_form (l M0 : ℝ) (hl : 0 < l) (eM0 : M0 = l ^ 2 * (3 + l) / (6 * (1 + l))) :
    l ^ 2 / 2 - l ^ 3 / (3 * (1 + l)) = M0 := by
  subst eM0
  field_simp
  ring

/-- Adding the first-order delay ep·M0 to the steady-profile time l + l²/2 leaves the linear term unchanged and multiplies the parabolic term by 1 + ep·(3 + l)/(3(1 + l)). -/
theorem first_order_correction_rescales_parabolic_term (l ep M0 : ℝ) (hl : 0 < l) (hep : 0 < ep) (eM0 : M0 = l ^ 2 * (3 + l) / (6 * (1 + l))) :
    l + l ^ 2 / 2 + ep * M0 = l + l ^ 2 / 2 * (1 + ep * (3 + l) / (3 * (1 + l))) := by
  subst eM0
  field_simp
  ring

/-- The moment M0 divided by the steady-profile time l + l²/2 equals fl = (1 − 2/((1 + l)(2 + l)))/3, the coefficient of ep in the first-order relative delay. -/
theorem first_order_relative_delay_coefficient (l M0 fl : ℝ) (hl : 0 < l) (eM0 : M0 = l ^ 2 * (3 + l) / (6 * (1 + l)))
    (efl : fl = (1 - 2 / ((1 + l) * (2 + l))) / 3) :
    M0 / (l + l ^ 2 / 2) = fl := by
  subst efl eM0
  field_simp
  ring

end UndercutOfAGermaniumLayerIn
